import Mathlib

/-!
# Melting voltage of a current-heated solid cell

A current heats a homogeneous solid between two electrodes held at temperature T₀; all other walls are insulating. The state is steady and thermoelectric effects are omitted. The resistivity is ρ = ρ₀[1 + β(T − T₀)] and the thermal conductivity is k = k_l + LT/ρ, with a constant lattice part k_l and the Lorenz number L. The melting voltage V_m is the voltage between the electrodes at which the hottest point reaches the melting temperature T_m. It satisfies V_m²/8 = ∫kρ dT, taken from T₀ to T_m, and the premise ev2 is this relation in dimensionless form.

The symbols are th = (T_m − T₀)/T₀, lam = k_l ρ₀/(L T₀), s = βT₀ and v2 = V_m²/(8L T₀²), the square of the reduced melting voltage.
-/

open Real

namespace MeltingVoltageOfACurrentHeated

/-- The squared reduced melting voltage is its part linear in the reduced temperature rise th, multiplied by 1 + r. Here r = (1 + lam·s)·th/(2(1 + lam)) is proportional to th. -/
theorem melting_voltage_sq_factored_by_temperature_rise (th lam s v2 : ℝ) (hth : 0 < th) (hlam : 0 < lam) (hs : 0 < s)
    (ev2 : v2 = (1 + lam) * th + (1 + lam * s) * th ^ 2 / 2) :
    v2 = (1 + lam) * th * (1 + (1 + lam * s) * th / (2 * (1 + lam))) := by
  subst ev2
  field_simp

/-- The squared reduced melting voltage is its value without lattice heat conduction, th + th²/2, multiplied by 1 + r. Here r = lam·(2 + s·th)/(2 + th) is proportional to the lattice conduction parameter lam. -/
theorem melting_voltage_sq_factored_by_lattice_conduction (th lam s v2 : ℝ) (hth : 0 < th) (hlam : 0 < lam) (hs : 0 < s)
    (ev2 : v2 = (1 + lam) * th + (1 + lam * s) * th ^ 2 / 2) :
    v2 = (th + th ^ 2 / 2) * (1 + lam * (2 + s * th) / (2 + th)) := by
  subst ev2
  field_simp
  ring

/-- The squared reduced melting voltage is its value for a temperature-independent resistivity, (1 + lam)·th + th²/2, multiplied by 1 + r. Here r = s·lam·th/(2(1 + lam) + th) is proportional to the reduced temperature coefficient s of the resistivity. -/
theorem melting_voltage_sq_factored_by_resistivity_slope (th lam s v2 : ℝ) (hth : 0 < th) (hlam : 0 < lam) (hs : 0 < s)
    (ev2 : v2 = (1 + lam) * th + (1 + lam * s) * th ^ 2 / 2) :
    v2 = ((1 + lam) * th + th ^ 2 / 2) * (1 + s * lam * th / (2 * (1 + lam) + th)) := by
  subst ev2
  field_simp
  ring

end MeltingVoltageOfACurrentHeated
